# The surface Dyson equation for a self-energy built from Bloch modes

The self-energy $\Sigma$ of a semi-infinite lead is built here from Bloch modes: as many linearly independent ones as a cell has orbitals, supplied by the user. It solves the surface Dyson equation $\Sigma=H_1(E-H_0-\Sigma)^{-1}H_1^\dagger$ whenever the inverse exists. Which independent modes are taken is left open. A retarded self-energy needs those that decay or travel into the lead, but the Dyson equation doesn't make that selection. For one orbital with zero on-site energy and unit hopping, the Bloch factors are the two roots of $z^2-Ez+1=0$, and each root gives a solution.

The lead has cells $m=0,1,2,\dots$, with cell Hamiltonian $H_0$ and hopping $H_1$ from cell $m+1$ into cell $m$. Both are complex $n\times n$ matrices of any finite size; $E$ may be complex, and $H_0$ need not be Hermitian. The orbitals are orthonormal, since $E$ multiplies the identity. Such self-energies attach leads to a device in transport calculations; the model here is non-interacting and exactly periodic up to its surface.

## Every column solves the Bloch equation

A wave $\psi_m=z^m u$ satisfies the bulk equation $(E-H_0)\psi_m-H_1\psi_{m+1}-H_1^\dagger\psi_{m-1}=0$ if

$$\bigl(z^2H_1+z(H_0-E)+H_1^\dagger\bigr)u=0.$$

The bracket is `blochPencil`. `AreLeadModes` demands this equation of every column $u_j$ of a matrix $U$, with its own factor $z_j$.

```lean
import Mathlib

open Matrix

namespace LeadModeMatching

noncomputable section

variable {n : Type*} [Fintype n] [DecidableEq n]

/-- The Bloch pencil `z² H1 + z (H0 - E) + H1ᴴ` of a periodic lead with cell Hamiltonian `H0`
and hopping `H1` between neighbouring cells. -/
def blochPencil (H0 H1 : Matrix n n ℂ) (E z : ℂ) : Matrix n n ℂ :=
  z ^ 2 • H1 + z • (H0 - E • (1 : Matrix n n ℂ)) + H1ᴴ

/-- Each column `u_j` of `U` solves the Bloch equation of the lead with Bloch factor `z j`. -/
def AreLeadModes (H0 H1 U : Matrix n n ℂ) (z : n → ℂ) (E : ℂ) : Prop :=
  ∀ j, blochPencil H0 H1 E (z j) *ᵥ (fun i => U i j) = 0
```

This is where the lead enters the derivation. Without it the Dyson equation can fail: for one orbital with $H_0=0$, $H_1=1$, $E=0$, the non-mode $z=1$ gives $\Sigma=1$, while $H_1(E-H_0-\Sigma)^{-1}H_1^\dagger=-1$.

## The modes are linearly independent

The hypothesis `hU : IsUnit U` says that the modes form a basis of the cell's orbital space. Any surface amplitude can then be expanded in them and carried one cell inwards by $F=UZU^{-1}$, where $Z=\mathrm{diag}(z_j)$. The rest of the lead acts on the surface cell through $\Sigma=H_1F$, leaving the dressed cell matrix $W=E-H_0-\Sigma$. Its inverse is named `surfaceGreen`.

```lean
/-- The Bloch propagator `F = U diag(z) U⁻¹`, for an invertible mode matrix `U`. -/
def propagator (U : Matrix n n ℂ) (z : n → ℂ) : Matrix n n ℂ :=
  U * diagonal z * U⁻¹

/-- The self-energy `Σ = H1 F` built from the modes, for an invertible mode matrix `U`. -/
def selfEnergy (H1 U : Matrix n n ℂ) (z : n → ℂ) : Matrix n n ℂ :=
  H1 * propagator U z

/-- The matrix `E - H0 - S` of a surface cell dressed by a self-energy `S`. -/
def dressedCell (H0 S : Matrix n n ℂ) (E : ℂ) : Matrix n n ℂ :=
  E • (1 : Matrix n n ℂ) - H0 - S

/-- The surface Green function `(E - H0 - S)⁻¹`, for invertible `E - H0 - S`. -/
def surfaceGreen (H0 S : Matrix n n ℂ) (E : ℂ) : Matrix n n ℂ :=
  (dressedCell H0 S E)⁻¹
```

Side by side, the mode equations read

$$H_1UZ^2+(H_0-E)UZ+H_1^\dagger U=0.$$

Multiplying by $U^{-1}$ from the right and using $F^2=UZ^2U^{-1}$ gives

$$H_1F^2+(H_0-E)F+H_1^\dagger=0.$$

In the proof, `key` is the first equation, checked entry by entry; `hFF` computes $F^2$ by cancelling $U^{-1}U$, and `key2` is the multiplication by $U^{-1}$.

```lean
/-- If the mode matrix is invertible, the propagator solves the quadratic matrix equation
`H1 F² + (H0 - E) F + H1ᴴ = 0`. -/
theorem propagator_quadratic {H0 H1 U : Matrix n n ℂ} {z : n → ℂ} {E : ℂ}
    (hU : IsUnit U) (h : AreLeadModes H0 H1 U z E) :
    H1 * (propagator U z * propagator U z)
      + (H0 - E • (1 : Matrix n n ℂ)) * propagator U z + H1ᴴ = 0 := by
  have hd := (Matrix.isUnit_iff_isUnit_det U).mp hU
  have hl : U⁻¹ * U = 1 := Matrix.nonsing_inv_mul U hd
  have hr : U * U⁻¹ = 1 := Matrix.mul_nonsing_inv U hd
  -- all mode equations collected in one matrix equation
  have key : H1 * U * diagonal z * diagonal z
      + (H0 - E • (1 : Matrix n n ℂ)) * U * diagonal z + H1ᴴ * U = 0 := by
    ext i j
    have h' : (blochPencil H0 H1 E (z j) * U) i j = 0 := congrFun (h j) i
    simp only [blochPencil, Matrix.add_mul, Matrix.smul_mul, Matrix.add_apply,
      Matrix.smul_apply, smul_eq_mul] at h'
    simp only [Matrix.add_apply, Matrix.mul_diagonal, Matrix.zero_apply]
    linear_combination h'
  have hFF : propagator U z * propagator U z = U * diagonal z * diagonal z * U⁻¹ := by
    calc propagator U z * propagator U z
        = U * diagonal z * (U⁻¹ * U) * diagonal z * U⁻¹ := by
          simp only [propagator, Matrix.mul_assoc]
      _ = _ := by rw [hl, Matrix.mul_one]
  -- multiply by the inverse mode matrix from the right
  have key2 := congrArg (fun M => M * U⁻¹) key
  simp only [Matrix.add_mul, Matrix.mul_assoc, hr, Matrix.mul_one, Matrix.zero_mul] at key2
  rw [hFF]
  simpa only [propagator, Matrix.mul_assoc] using key2
```

Rearranged, the quadratic equation says

$$WF=(E-H_0)F-H_1F^2=H_1^\dagger,$$

which `noncomm_ring` verifies while respecting the order of the matrices.

```lean
/-- For an invertible mode matrix, the dressed surface cell obeys `(E - H0 - Σ) F = H1ᴴ`. -/
theorem dressedCell_mul_propagator {H0 H1 U : Matrix n n ℂ} {z : n → ℂ} {E : ℂ}
    (hU : IsUnit U) (h : AreLeadModes H0 H1 U z E) :
    dressedCell H0 (selfEnergy H1 U z) E * propagator U z = H1ᴴ := by
  have q := propagator_quadratic hU h
  unfold dressedCell selfEnergy
  generalize E • (1 : Matrix n n ℂ) = K at q ⊢
  linear_combination (norm := noncomm_ring) -q
```

Without independence, even $U=0$ would be admitted, because a zero column solves every mode equation. Lean sets the inverse of a singular matrix to zero, so $\Sigma$ would vanish, and the Dyson equation would fail for $H_0=0$, $H_1=E=1$. Dependence also occurs among genuine modes. In a dimerised chain at $E=0$ with positive hoppings, stronger between cells than within them, the two modes with $|z|<1$ sit on the same orbital.

## The dressed surface cell has an inverse

The hypothesis `hW` says that $W$ is invertible, so that the surface cell has a finite response to a source. It is used once, to solve $WF=H_1^\dagger$:

$$F=W^{-1}H_1^\dagger,\qquad \Sigma=H_1F=H_1W^{-1}H_1^\dagger.$$

These are `hF` and the last two lines of the proof.

```lean
/-- Surface Dyson equation: if the mode matrix and `E - H0 - Σ` are invertible, the self-energy
built from the modes satisfies `Σ = H1 (E - H0 - Σ)⁻¹ H1ᴴ`. -/
theorem surface_dyson {H0 H1 U : Matrix n n ℂ} {z : n → ℂ} {E : ℂ}
    (hU : IsUnit U) (h : AreLeadModes H0 H1 U z E)
    (hW : IsUnit (dressedCell H0 (selfEnergy H1 U z) E)) :
    selfEnergy H1 U z = H1 * surfaceGreen H0 (selfEnergy H1 U z) E * H1ᴴ := by
  have hd := (Matrix.isUnit_iff_isUnit_det _).mp hW
  have hF : surfaceGreen H0 (selfEnergy H1 U z) E * H1ᴴ = propagator U z := by
    rw [← dressedCell_mul_propagator hU h, surfaceGreen, ← Matrix.mul_assoc,
      Matrix.nonsing_inv_mul _ hd, Matrix.one_mul]
  rw [Matrix.mul_assoc, hF]
  rfl
```

Without this hypothesis $WF=H_1^\dagger$ survives, but there may be no surface Green function. A single disconnected orbital, $H_1=0$ and $H_0=E$, has $W=0$. More generally, a nonzero $\varphi$ with $W\varphi=0$ gives a source-free solution $F^m\varphi$ of the half-infinite lead, which decays if all $|z_j|<1$. For real $E$ and Hermitian $H_0$ this decaying solution is not a surface state: $W$ is then Hermitian, so $WF=H_1^\dagger$ gives $H_1\varphi=0$, and the solution, continued by zero, also solves the infinite lead. It belongs to a flat band, as the disconnected orbital does.

Invertible hopping makes the hypothesis automatic: $\det W\,\det F=\det H_1^\dagger\neq0$.

```lean
/-- If the mode matrix and the hopping `H1` are invertible, then so is `E - H0 - Σ`. -/
theorem dressedCell_isUnit {H0 H1 U : Matrix n n ℂ} {z : n → ℂ} {E : ℂ}
    (hU : IsUnit U) (h : AreLeadModes H0 H1 U z E) (hH : IsUnit H1) :
    IsUnit (dressedCell H0 (selfEnergy H1 U z) E) := by
  have hs : IsUnit H1ᴴ := hH.star
  rw [← dressedCell_mul_propagator hU h, Matrix.isUnit_iff_isUnit_det, Matrix.det_mul] at hs
  exact (Matrix.isUnit_iff_isUnit_det _).mpr (isUnit_of_mul_isUnit_left hs)
```

## What the same hypotheses say about the whole lead

Independent modes alone suffice to factorise the pencil. Expanding $(wH_1-W)(w-F)$ gives $w^2H_1-w(\Sigma+W)+WF$, where $\Sigma+W=E-H_0$ and $WF=H_1^\dagger$. The factor $w-F$ carries the chosen modes, and $wH_1-W$ carries the rest of the spectrum.

```lean
/-- For an invertible mode matrix, the Bloch pencil factorises at every `w` as
`(w H1 - (E - H0 - Σ)) (w - F)`. -/
theorem blochPencil_factor {H0 H1 U : Matrix n n ℂ} {z : n → ℂ} {E : ℂ}
    (hU : IsUnit U) (h : AreLeadModes H0 H1 U z E) (w : ℂ) :
    blochPencil H0 H1 E w = (w • H1 - dressedCell H0 (selfEnergy H1 U z) E)
      * (w • (1 : Matrix n n ℂ) - propagator U z) := by
  simp only [Matrix.sub_mul, Matrix.mul_sub, Matrix.smul_mul, Matrix.mul_smul, Matrix.mul_one,
    dressedCell_mul_propagator hU h]
  simp only [blochPencil, dressedCell, selfEnergy]
  module
```

With $W$ invertible as well, put $g_m=F^mW^{-1}$. In the surface cell,

$$(E-H_0)g_0-H_1g_1=(E-H_0-H_1F)W^{-1}=1.$$

Deeper in the lead, $g_{m+1}=Fg_m$ gives

$$(E-H_0)g_{m+1}-H_1g_{m+2}-H_1^\dagger g_m=(WF-H_1^\dagger)g_m=0.$$

So $W^{-1}$ is the surface block of a solution with a unit source in cell 0. The theorem imposes no boundary condition at infinity; if all $|z_j|<1$, then $F^m=UZ^mU^{-1}$ shows that the blocks decay.

```lean
/-- If the mode matrix and `E - H0 - Σ` are invertible, the blocks `Fᵐ (E - H0 - Σ)⁻¹` solve the
Green function equations of the semi-infinite lead with a unit source in its surface cell. -/
theorem lead_green_equations {H0 H1 U : Matrix n n ℂ} {z : n → ℂ} {E : ℂ}
    (hU : IsUnit U) (h : AreLeadModes H0 H1 U z E)
    (hW : IsUnit (dressedCell H0 (selfEnergy H1 U z) E))
    (g : ℕ → Matrix n n ℂ)
    (hg : ∀ m, g m = propagator U z ^ m * surfaceGreen H0 (selfEnergy H1 U z) E) :
    (E • (1 : Matrix n n ℂ) - H0) * g 0 - H1 * g 1 = 1 ∧
    ∀ m, (E • (1 : Matrix n n ℂ) - H0) * g (m + 1) - H1 * g (m + 2) - H1ᴴ * g m = 0 := by
  have hd := (Matrix.isUnit_iff_isUnit_det _).mp hW
  constructor
  · -- the surface cell sees the rest of the lead through the self-energy
    have e := Matrix.mul_nonsing_inv _ hd
    rw [hg, hg, pow_zero, pow_one, Matrix.one_mul, ← Matrix.mul_assoc, ← Matrix.sub_mul]
    exact e
  · intro m
    have e := dressedCell_mul_propagator hU h
    have p1 : g (m + 1) = propagator U z * g m := by
      rw [hg, hg, pow_succ', Matrix.mul_assoc]
    have p2 : g (m + 2) = propagator U z * (propagator U z * g m) := by
      rw [hg, hg, pow_succ', pow_succ', Matrix.mul_assoc, Matrix.mul_assoc]
    rw [p1, p2, ← e]
    simp only [dressedCell, selfEnergy, Matrix.sub_mul, Matrix.mul_assoc]
    abel
```

The converse starts from any matrix $S$ that solves the Dyson equation, with $W=E-H_0-S$ invertible. If $W^{-1}H_1^\dagger u=wu$, then $H_1^\dagger u=wWu$ and $Su=wH_1u$, which are `h1` and `h2`. Hence

$$w^2H_1u+w(H_0-E)u+wWu=w^2H_1u-wSu=0.$$

A nonzero $u$ is therefore a Bloch mode. The theorem does not say that such eigenvectors form a basis.

```lean
/-- Converse: if `S` solves the surface Dyson equation with `E - H0 - S` invertible, every
eigenvector of `(E - H0 - S)⁻¹ H1ᴴ` solves the Bloch equation with its eigenvalue as factor. -/
theorem bloch_of_dyson {H0 H1 S : Matrix n n ℂ} {E w : ℂ} {u : n → ℂ}
    (hW : IsUnit (dressedCell H0 S E))
    (hS : S = H1 * surfaceGreen H0 S E * H1ᴴ)
    (hu : (surfaceGreen H0 S E * H1ᴴ) *ᵥ u = w • u) :
    blochPencil H0 H1 E w *ᵥ u = 0 := by
  have hd := (Matrix.isUnit_iff_isUnit_det _).mp hW
  have h1 : H1ᴴ *ᵥ u = w • (dressedCell H0 S E *ᵥ u) := by
    rw [← Matrix.mulVec_smul, ← hu, Matrix.mulVec_mulVec, ← Matrix.mul_assoc, surfaceGreen,
      Matrix.mul_nonsing_inv _ hd, Matrix.one_mul]
  have h2 : S *ᵥ u = w • (H1 *ᵥ u) := by
    rw [← Matrix.mulVec_smul, ← hu, Matrix.mulVec_mulVec, ← Matrix.mul_assoc]
    exact congrArg (fun M => M *ᵥ u) hS
  simp only [blochPencil, Matrix.add_mulVec, Matrix.smul_mulVec, h1]
  simp only [dressedCell, Matrix.sub_mulVec, h2]
  module
```

The argument for the Dyson equation never uses that $H_1^\dagger$ is the adjoint of $H_1$. For non-orthogonal orbitals with overlaps $S_0$ within a cell and $S_1$ between cells, the replacements $E-H_0\to ES_0-H_0$, $H_1\to H_1-ES_1$ and $H_1^\dagger\to H_1^\dagger-ES_1^\dagger$ therefore give the corresponding equation.

## A dimerised chain above its bands

A two-orbital cell meets all three hypotheses, although its hopping matrix is singular. The hoppings are 17 within a cell and 16 between cells, and $E=35$ lies above the upper band edge at 33. The columns of $U$ are the modes $(1,0)$ with $z=0$ and $(7,5)$ with $z=1/2$; their lengths cancel in $F$. The only nonzero entry of $\Sigma$ is $11.2$, on the second orbital, and $\det W=544$. The proof computes $F$ explicitly, then checks the mode equations and the two determinants.

```lean
/-- A dimerised chain with singular hopping, at `E = 35` and with Bloch factors `0` and `1/2`,
meets the hypotheses of the surface Dyson equation. -/
theorem surface_dyson_witness (H0 H1 U : Matrix (Fin 2) (Fin 2) ℂ) (z : Fin 2 → ℂ)
    (h0 : H0 = !![0, 17; 17, 0]) (h1 : H1 = !![0, 0; 16, 0])
    (hu : U = !![1, 7; 0, 5]) (hz : z = ![0, 1 / 2]) :
    IsUnit U ∧ AreLeadModes H0 H1 U z 35 ∧
      IsUnit (dressedCell H0 (selfEnergy H1 U z) 35) := by
  subst h0 h1 hu hz
  have hi : (!![1, 7; 0, 5] : Matrix (Fin 2) (Fin 2) ℂ)⁻¹ = !![1, -7 / 5; 0, 1 / 5] := by
    apply Matrix.inv_eq_right_inv
    ext i j
    fin_cases i <;> fin_cases j <;> simp [Matrix.mul_apply, Fin.sum_univ_two]
    norm_num
  have hF : propagator !![1, 7; 0, 5] ![0, 1 / 2]
      = (!![0, 7 / 10; 0, 1 / 2] : Matrix (Fin 2) (Fin 2) ℂ) := by
    rw [propagator, hi]
    ext i j
    fin_cases i <;> fin_cases j <;>
      simp [Matrix.mul_apply, Fin.sum_univ_two, Matrix.vecMul_diagonal] <;> norm_num
  -- the adjoint hopping matrix, entry by entry
  have h16 : star (16 : ℂ) = 16 := map_ofNat (starRingEnd ℂ) 16
  have hH : (!![0, 0; 16, 0] : Matrix (Fin 2) (Fin 2) ℂ)ᴴ = !![0, 16; 0, 0] := by
    ext i j
    fin_cases i <;> fin_cases j
    · exact star_zero _
    · exact h16
    · exact star_zero _
    · exact star_zero _
  refine ⟨?_, ?_, ?_⟩
  · rw [Matrix.isUnit_iff_isUnit_det, isUnit_iff_ne_zero, Matrix.det_fin_two]
    simp
  · intro j
    rw [blochPencil, hH]
    ext i
    fin_cases j <;> fin_cases i <;>
      simp [Matrix.mulVec, dotProduct, Fin.sum_univ_two] <;> norm_num
  · rw [Matrix.isUnit_iff_isUnit_det, isUnit_iff_ne_zero, dressedCell, selfEnergy, hF,
      Matrix.det_fin_two]
    simp
    norm_num

end

end LeadModeMatching
```

```lean
#print axioms LeadModeMatching.surface_dyson
-- 'LeadModeMatching.surface_dyson' depends on axioms: [propext, Classical.choice, Quot.sound]
#print axioms LeadModeMatching.blochPencil_factor
-- 'LeadModeMatching.blochPencil_factor' depends on axioms: [propext, Classical.choice, Quot.sound]
#print axioms LeadModeMatching.lead_green_equations
-- 'LeadModeMatching.lead_green_equations' depends on axioms: [propext, Classical.choice, Quot.sound]
#print axioms LeadModeMatching.bloch_of_dyson
-- 'LeadModeMatching.bloch_of_dyson' depends on axioms: [propext, Classical.choice, Quot.sound]
```
